import Mathlib

/-!
# Small-signal potential in a GaN insulated gate with and without border traps

An insulator of thickness td and permittivity ed lies on a GaN channel. The depth x runs from the GaN interface (x = 0) to the gate (x = td). The small-signal potential is measured from the fixed Fermi level of the channel contact. The semiconductor charge per unit area changes by −Cs times the potential at the interface, where Cs is a constant capacitance per unit area, and there are no traps in the interface plane. The length ds is ed/Cs.

Without traps, the potential divided by the gate signal is (1/Cs + x/ed)/(1/Cs + td/ed), or equally (ds + x)/(ds + td).

Where traps in the insulator follow the signal, the potential is proportional to ds·cosh(lam·x) + sinh(lam·x)/lam. Here lam = √(q²N/ed), with the elementary charge q and the trap density N per volume and energy, uniform in depth and flat in energy.
-/

open Real

namespace SmallSignalPotentialInAGan

/-- For the trap-free potential, the permittivity times the potential gradient at any depth x > 0 equals the semiconductor capacitance times the potential at the interface. -/
theorem trap_free_potential_satisfies_gauss_condition (x td Cs ed : ℝ) (hx : 0 < x) (htd : 0 < td) (hCs : 0 < Cs) (hed : 0 < ed) :
    ed * deriv (fun x ↦ 1 / (1 / Cs + td / ed) * (1 / Cs + x / ed)) x = Cs * (1 / (1 / Cs + td / ed) * (1 / Cs + 0 / ed)) := by
  have hder : HasDerivAt (fun x ↦ 1 / (1 / Cs + td / ed) * (1 / Cs + x / ed)) _ x :=
    (((hasDerivAt_id' _).div_const ed).const_add (1 / Cs)).const_mul (1 / (1 / Cs + td / ed))
  rw [hder.deriv]
  field_simp
  ring

/-- At fixed depth x, the derivative of the normalized trap-free potential with respect to the length ds is (td − x)/(ds + td)². -/
theorem deriv_trap_free_potential_wrt_ds (x td ds : ℝ) (hx : 0 < x) (htd : 0 < td) (hds : 0 < ds) :
    deriv (fun ds ↦ (ds + x) / (ds + td)) ds = (td - x) / (ds + td) ^ 2 := by
  have hder : HasDerivAt (fun ds ↦ (ds + x) / (ds + td)) _ ds :=
    ((hasDerivAt_id' _).add_const x).fun_div ((hasDerivAt_id' _).add_const td) (by positivity)
  rw [hder.deriv]
  ring

/-- For the potential profile in the region of responding traps, ds times the gradient at the interface equals the value of the profile there. -/
theorem trap_region_potential_satisfies_interface_condition (ds lam : ℝ) (hds : 0 < ds) (hlam : 0 < lam) :
    ds * deriv (fun x ↦ ds * cosh (lam * x) + sinh (lam * x) / lam) 0 = ds * cosh (lam * 0) + sinh (lam * 0) / lam := by
  have hder : HasDerivAt (fun x ↦ ds * cosh (lam * x) + sinh (lam * x) / lam) _ 0 :=
    (((hasDerivAt_id' _).const_mul lam).cosh.const_mul ds).fun_add (((hasDerivAt_id' _).const_mul lam).sinh.div_const lam)
  rw [hder.deriv]
  simp only [Real.sinh_eq, Real.cosh_eq, Real.tanh_eq_sinh_div_cosh]
  field_simp
  ring

end SmallSignalPotentialInAGan
